import Mathlib

/-!
# Cooper ladder: running coupling and sensitivity of the transition temperature

Spin-1/2 fermions attract with a constant strength V > 0 within an energy shell of half-width W about the chemical potential. The density of states N₀, per spin and per volume, is constant in the shell. The symbol gs is the dimensionless bare coupling N₀V. The vertex is the sum of particle-particle ladder diagrams at zero total momentum.

The cutoff is lowered from W to Λ, with the coupling adjusted to keep the vertex fixed; l = ln(W/Λ) is the flow parameter. For Λ far above the thermal and pair energies, the running coupling obeys dg/dl = g², with g(0) = gs. At weak coupling the vertex at zero pair energy diverges at the temperature T_c given by k_B T_c = (2e^γ/π) W exp(−1/gs), where γ is Euler's constant. The theorems check two calculus steps of this derivation.
-/

open Real

namespace CooperLadderRunningCouplingAndSensitivity

/-- For gs > 0, l > 0 and 1 − gs·l ≠ 0, the running coupling g(l) = gs/(1 − gs·l) satisfies the flow equation dg/dl = g(l)². -/
theorem running_coupling_satisfies_flow_equation (l gs : ℝ) (hl : 0 < l) (hgs : 0 < gs) (hne : 1 - gs * l ≠ 0) :
    deriv (fun l ↦ gs / (1 - gs * l)) l = (gs / (1 - gs * l)) ^ 2 := by
  have hder : HasDerivAt (fun l ↦ gs / (1 - gs * l)) _ l :=
    (hasDerivAt_const _ gs).fun_div (((hasDerivAt_id' _).const_mul gs).const_sub 1) hne
  rw [hder.deriv]
  field_simp
  ring

/-- For gs > 0, the factor F = exp(−1/gs) in the weak-coupling transition temperature has the logarithmic sensitivity (gs/F)·dF/dgs = 1/gs. -/
theorem tc_exponential_factor_log_sensitivity_eq_inverse_coupling (gs : ℝ) (hgs : 0 < gs) :
    gs * deriv (fun gs ↦ exp ((-1) / gs)) gs / exp ((-1) / gs) = 1 / gs := by
  have hder : HasDerivAt (fun gs ↦ exp ((-1) / gs)) _ gs :=
    ((hasDerivAt_const _ (-1)).fun_div (hasDerivAt_id' _) (by positivity)).exp
  rw [hder.deriv]
  field_simp
  ring

end CooperLadderRunningCouplingAndSensitivity
